import Mathlib

/-!
# Constant-charge and constant-potential energies of an adsorption step on an electrode

An adsorption step takes an electrode cell from state 1 to state 2. The cell's capacitance C0 is the same in both states and at every charge. Q is the electrode charge and ph the applied potential relative to the electrolyte. State 1 has energy E1 at zero charge and potential of zero charge p1; the step shifts the latter to p1 + s0. With a potentiostat, state 1 minimises G₁ = E1 + p1·Q + Q²/(2·C0) − ph·Q, and state 2 does likewise. The equilibrium charges are q₁ = C0·(ph − p1) and q₂ = C0·(ph − p1 − s0).

The cell has area a and capacitance per area ca, so C0 = ca·a. N equal events occur together, each changing the normal dipole by magnitude p. With vacuum permittivity e0, the shift has magnitude |s0| = N·p/(e0·a).
-/

open Real

namespace ConstantChargeAndConstantPotentialEnergies

/-- The function G₁ of the charge Q equals the constant-potential grand energy E1 − C0·(ph − p1)²/2 plus the quadratic term (Q − q₁)²/(2·C0). -/
theorem grand_energy_completed_square (Q ph p1 E1 C0 : ℝ) (hC0 : 0 < C0) :
    E1 + p1 * Q + Q ^ 2 / (2 * C0) - ph * Q = E1 - C0 * (ph - p1) ^ 2 / 2 + (Q - C0 * (ph - p1)) ^ 2 / (2 * C0) := by
  field_simp
  ring

/-- The difference between the quadratic terms of states 2 and 1, which is the step's energy at fixed charge Q minus its energy at fixed potential, equals s0·(Q − (q₁ + q₂)/2). -/
theorem constant_charge_error_linear_in_charge (Q ph p1 s0 C0 : ℝ) (hC0 : 0 < C0) :
    ((Q - C0 * (ph - p1 - s0)) ^ 2 - (Q - C0 * (ph - p1)) ^ 2) / (2 * C0) = s0 * (Q - (C0 * (ph - p1) + C0 * (ph - p1 - s0)) / 2) := by
  field_simp
  ring

/-- With C0 = ca·a and |s0| = N·p/(e0·a), the energy C0·s0²/2, the error made by holding the charge at q₁, equals N²·ca·p²/(2·e0²·a). It is quadratic in the number of events and inversely proportional to the cell area. -/
theorem constant_charge_error_eq_events_squared_over_area (ca a e0 p N : ℝ) (hca : 0 < ca) (ha : 0 < a) (he0 : 0 < e0) (hp : 0 < p) (hN : 0 < N) :
    ca * a * (N * p / (e0 * a)) ^ 2 / 2 = N ^ 2 * ca * p ^ 2 / (2 * e0 ^ 2 * a) := by
  field_simp

end ConstantChargeAndConstantPotentialEnergies
